import Mathlib

/-!
# Derivatives for the transfer and signal amplitude of a pixel aperture at the Nyquist frequency

Identical pixels repeat along a row at pitch p. Each responds linearly, with constant response K, over a rectangle of width w ≤ p and height b, without cross-talk. The linear fill is r = w/p. The irradiance varies sinusoidally along the row with mean E₀, modulation m and spatial frequency f. Averaging over the aperture multiplies the modulation by |sin u / u|, where u = πfw. At the Nyquist frequency f = 1/(2p), u = πr/2, and the signal amplitude is K·E₀·b·m times the length (2p/π)·sin(πr/2). The theorems compute derivatives with respect to u and r that enter the dependence of the transfer and the amplitude on the aperture width.
-/

open Real

namespace DerivativesForTheTransferAndSignal

/-- For u > 0, the derivative of the aperture factor sin u / u with respect to u is (u cos u − sin u)/u². -/
theorem deriv_aperture_transfer_factor (u : ℝ) (hu : 0 < u) :
    deriv (fun u ↦ sin u / u) u = (u * cos u - sin u) / u ^ 2 := by
  have hder : HasDerivAt (fun u ↦ sin u / u) _ u :=
    (hasDerivAt_id' _).sin.fun_div (hasDerivAt_id' _) (by positivity)
  rw [hder.deriv]
  ring

/-- For u > 0, the expression u cos u − sin u, the numerator of the slope of sin u / u, has the derivative −u sin u with respect to u. -/
theorem deriv_numerator_of_transfer_slope (u : ℝ) (hu : 0 < u) :
    deriv (fun u ↦ u * cos u - sin u) u = (-u) * sin u := by
  have hder : HasDerivAt (fun u ↦ u * cos u - sin u) _ u :=
    ((hasDerivAt_id' _).fun_mul (hasDerivAt_id' _).cos).fun_sub (hasDerivAt_id' _).sin
  rw [hder.deriv]
  ring

/-- At fixed pitch p > 0 and for linear fill r > 0, the factor (2p/π)·sin(πr/2) of the signal amplitude at the Nyquist frequency has the derivative p·cos(πr/2) with respect to r. -/
theorem deriv_nyquist_amplitude_factor_wrt_fill (p r : ℝ) (hp : 0 < p) (hr : 0 < r) :
    deriv (fun r ↦ 2 * p / π * sin (π * r / 2)) r = p * cos (π * r / 2) := by
  have hder : HasDerivAt (fun r ↦ 2 * p / π * sin (π * r / 2)) _ r :=
    (((hasDerivAt_id' _).const_mul π).div_const 2).sin.const_mul (2 * p / π)
  rw [hder.deriv]
  field_simp

end DerivativesForTheTransferAndSignal
